import Mathlib

/-!
# Oxidation and abrasion in series: removal rate in a model of gallium nitride polishing

In a model of gallium nitride polishing, slurry oxidizes bare surface with rate constant kc, and an abrasive strips oxidized surface with rate constant km, leaving it bare and lower by a depth d. Bare surface is not abraded and the oxide does not dissolve, so the oxidized fraction θ (tht) obeys dθ/dt = kc(1 − θ) − km·θ in time t. The chemical-limit rate is rc = d·kc and the mechanical-limit rate is rm = d·km, both positive. In steady state the oxide coverage is rc/(rc + rm) and the removal rate is Rser = 1/(1/rc + 1/rm); this series law is taken as a premise. The ratio rc/rm is rho. The relative errors of rc and rm are uu and vv. The parameter z scales both errors, so the derivative with respect to z at 0 gives the first-order change.
-/

open Real

namespace OxidationAndAbrasionInSeriesRemoval

/-- For t > 0, the oxide coverage θ = kc/(kc + km)·(1 − exp(−(kc + km)t)) satisfies the rate equation dθ/dt = kc(1 − θ) − km·θ. -/
theorem exponential_coverage_solves_rate_equation (kc km t tht : ℝ) (hkc : 0 < kc) (hkm : 0 < km) (ht : 0 < t)
    (etht : tht = kc / (kc + km) * (1 - exp ((-(kc + km)) * t))) :
    deriv (fun t ↦ kc / (kc + km) * (1 - exp ((-(kc + km)) * t))) t = kc * (1 - tht) - km * tht := by
  subst etht
  have hder : HasDerivAt (fun t ↦ kc / (kc + km) * (1 - exp ((-(kc + km)) * t))) _ t :=
    (((hasDerivAt_id' _).const_mul (-(kc + km))).exp.const_sub 1).const_mul (kc / (kc + km))
  rw [hder.deriv]
  field_simp
  ring

/-- The removal rate divided by the mechanical-limit rate equals the steady-state oxide coverage rc/(rc + rm). -/
theorem removal_over_mechanical_limit_eq_coverage (rc rm Rser : ℝ) (hrc : 0 < rc) (hrm : 0 < rm) (eRser : Rser = 1 / (1 / rc + 1 / rm)) :
    Rser / rm = rc / (rc + rm) := by
  subst eRser
  field_simp
  ring

/-- The removal rate divided by the chemical-limit rate equals the steady-state bare fraction 1 − rc/(rc + rm). -/
theorem removal_over_chemical_limit_eq_bare_fraction (rc rm Rser : ℝ) (hrc : 0 < rc) (hrm : 0 < rm) (eRser : Rser = 1 / (1 / rc + 1 / rm)) :
    Rser / rc = 1 - rc / (rc + rm) := by
  subst eRser
  field_simp
  ring

/-- When the mechanical-limit rate is rc/rho with rho > 0, the removal rate is rc/(1 + rho). -/
theorem removal_rate_in_terms_of_rate_ratio (rc rho : ℝ) (hrc : 0 < rc) (hrho : 0 < rho) :
    1 / (1 / rc + 1 / (rc / rho)) = rc / (1 + rho) := by
  field_simp

/-- When both limit rates equal rc, the removal rate is rc/2. -/
theorem equal_limit_rates_give_half_rate (rc : ℝ) (hrc : 0 < rc) :
    1 / (1 / rc + 1 / rc) = rc / 2 := by
  field_simp
  ring

/-- The removal rate minus half the chemical-limit rate equals rc(rm − rc)/(2(rc + rm)). -/
theorem removal_minus_half_chemical_limit (rc rm Rser : ℝ) (hrc : 0 < rc) (hrm : 0 < rm) (eRser : Rser = 1 / (1 / rc + 1 / rm)) :
    Rser - rc / 2 = rc * (rm - rc) / (2 * (rc + rm)) := by
  subst eRser
  field_simp
  ring

/-- The removal rate falls short of the chemical-limit rate by rc²/(rc + rm). -/
theorem removal_shortfall_from_chemical_limit (rc rm Rser : ℝ) (hrc : 0 < rc) (hrm : 0 < rm) (eRser : Rser = 1 / (1 / rc + 1 / rm)) :
    rc - Rser = rc ^ 2 / (rc + rm) := by
  subst eRser
  field_simp
  ring

/-- The removal rate equals one quarter of the sum of the two limit rates, minus the imbalance term (rc − rm)²/(4(rc + rm)). -/
theorem removal_eq_quarter_sum_minus_imbalance (rc rm Rser : ℝ) (hrc : 0 < rc) (hrm : 0 < rm) (eRser : Rser = 1 / (1 / rc + 1 / rm)) :
    Rser = (rc + rm) / 4 - (rc - rm) ^ 2 / (4 * (rc + rm)) := by
  subst eRser
  field_simp
  ring

/-- Doubling the chemical-limit rate at fixed mechanical-limit rate multiplies the removal rate by 2(1 + rc/rm)/(1 + 2rc/rm). -/
theorem gain_from_doubling_chemical_limit (rc rm Rser : ℝ) (hrc : 0 < rc) (hrm : 0 < rm) (eRser : Rser = 1 / (1 / rc + 1 / rm)) :
    1 / (1 / (2 * rc) + 1 / rm) / Rser = 2 * (1 + rc / rm) / (1 + 2 * rc / rm) := by
  subst eRser
  field_simp

/-- If rc and rm have relative errors uu and vv, the first-order relative error of their sum is uu + (vv − uu)(1 − θ), where θ = rc/(rc + rm) is the steady-state coverage. -/
theorem first_order_relative_error_of_rate_sum (rc rm uu vv : ℝ) (hrc : 0 < rc) (hrm : 0 < rm) :
    deriv (fun z ↦ rc * (1 + z * uu) + rm * (1 + z * vv)) 0 / (rc + rm) = uu + (vv - uu) * (1 - rc / (rc + rm)) := by
  have hder : HasDerivAt (fun z ↦ rc * (1 + z * uu) + rm * (1 + z * vv)) _ 0 :=
    ((((hasDerivAt_id' _).mul_const uu).const_add 1).const_mul rc).fun_add ((((hasDerivAt_id' _).mul_const vv).const_add 1).const_mul rm)
  rw [hder.deriv]
  field_simp
  ring

end OxidationAndAbrasionInSeriesRemoval
